import Mathlib

/-!
# Line-of-centres collision model: kinetic energy split and slope of the cross section

Two particles X and Y, of masses ma and mb, move classically as spheres that exert no force on each other before contact. Along one axis, Vs is their centre-of-mass velocity and vs is the velocity of X minus that of Y. The velocities of X and Y along that axis are then Vs + mb·vs/(ma + mb) and Vs − ma·vs/(ma + mb).

The spheres touch when their centres are a distance ds apart, the sum of their radii. They react if the kinetic energy of their relative motion along the line of centres at contact is at least the constant threshold E0s. The collision energy Es is the whole kinetic energy of relative motion. The reaction cross section of this model, taken as given here, is π·ds²·(1 − E0s/Es) for Es ≥ E0s and zero below threshold. All variables are assumed positive.
-/

open Real

namespace LineOfCentresCollisionModelKinetic

/-- The kinetic energy of the two particles along one axis equals the centre-of-mass part (ma + mb)·Vs²/2 plus the relative part, which is the reduced mass ma·mb/(ma + mb) times vs²/2. -/
theorem kinetic_energy_splits_into_centre_of_mass_and_relative_parts (ma mb Vs vs : ℝ) (hma : 0 < ma) (hmb : 0 < mb) (hVs : 0 < Vs) (hvs : 0 < vs) :
    ma * (Vs + mb * vs / (ma + mb)) ^ 2 / 2 + mb * (Vs - ma * vs / (ma + mb)) ^ 2 / 2 = (ma + mb) * Vs ^ 2 / 2 + ma * mb / (ma + mb) * vs ^ 2 / 2 := by
  field_simp
  ring

/-- The expression π·ds²·(1 − E0s/Es), which is the line-of-centres cross section above threshold, has the derivative π·ds²·E0s/Es² with respect to the collision energy Es. -/
theorem cross_section_slope_above_threshold (ds Es E0s : ℝ) (hds : 0 < ds) (hEs : 0 < Es) (hE0s : 0 < E0s) :
    deriv (fun Es ↦ π * ds ^ 2 * (1 - E0s / Es)) Es = π * ds ^ 2 * E0s / Es ^ 2 := by
  have hder : HasDerivAt (fun Es ↦ π * ds ^ 2 * (1 - E0s / Es)) _ Es :=
    (((hasDerivAt_const _ E0s).fun_div (hasDerivAt_id' _) (by positivity)).const_sub 1).const_mul (π * ds ^ 2)
  rw [hder.deriv]
  ring

end LineOfCentresCollisionModelKinetic
